import Mathlib

/-!
# Spin energy in density-functional tight binding and the Stoner parameter

In density-functional tight binding, an atom with one shell and Mulliken spin population m (spin-up minus spin-down electrons) has spin energy Wm²/2, with spin constant W < 0. Below, w is W and aw is |W|. The Stoner parameter I, defined by the exchange splitting ε↓ − ε↑ = Im, equals 2|W|; this is taken as given.

For two equivalent atoms A and B with one orbital each, s > 0 is the overlap. P11 (on A), P22 (on B), P12 and P21 are the elements of the spin density matrix (up minus down), treated as independent variables. mA and mB are the atoms' Mulliken spin populations.

For rigid bands, Nt is the constant density of states per atom near the Fermi level, counting both spins, so Nt/2 is that per spin. Moving m/2 electrons per atom from down to up costs band energy m²/(4·(Nt/2)).
-/

open Real

namespace SpinEnergyInDensityFunctionalTight

/-- The derivative of the two-atom spin energy w(mA² + mB²)/2 with respect to the diagonal spin density matrix element P11 is w·mA. -/
theorem spin_energy_deriv_diagonal_element (w P11 P22 P12 P21 s mA : ℝ) (hs : 0 < s) (emA : mA = P11 + s * (P12 + P21) / 2) :
    deriv (fun P11 ↦ w * ((P11 + s * (P12 + P21) / 2) ^ 2 + (P22 + s * (P12 + P21) / 2) ^ 2) / 2) P11 = w * mA := by
  subst emA
  have hder : HasDerivAt (fun P11 ↦ w * ((P11 + s * (P12 + P21) / 2) ^ 2 + (P22 + s * (P12 + P21) / 2) ^ 2) / 2) _ P11 :=
    (((((hasDerivAt_id' _).add_const (s * (P12 + P21) / 2)).fun_pow 2).add_const ((P22 + s * (P12 + P21) / 2) ^ 2)).const_mul w).div_const 2
  rw [hder.deriv]
  ring

/-- The derivative of the two-atom spin energy w(mA² + mB²)/2 with respect to the off-diagonal spin density matrix element P12, with P21 held fixed, is s·w·(mA + mB)/2. -/
theorem spin_energy_deriv_off_diagonal_element (w P11 P22 P12 P21 s mA mB : ℝ) (hs : 0 < s) (emA : mA = P11 + s * (P12 + P21) / 2)
    (emB : mB = P22 + s * (P12 + P21) / 2) :
    deriv (fun P12 ↦ w * ((P11 + s * (P12 + P21) / 2) ^ 2 + (P22 + s * (P12 + P21) / 2) ^ 2) / 2) P12 = s * w * (mA + mB) / 2 := by
  subst emB emA
  have hder : HasDerivAt (fun P12 ↦ w * ((P11 + s * (P12 + P21) / 2) ^ 2 + (P22 + s * (P12 + P21) / 2) ^ 2) / 2) _ P12 :=
    ((((((((hasDerivAt_id' _).add_const P21).const_mul s).div_const 2).const_add P11).fun_pow 2).fun_add ((((((hasDerivAt_id' _).add_const P21).const_mul s).div_const 2).const_add P22).fun_pow 2)).const_mul w).div_const 2
  rw [hder.deriv]
  ring

/-- For rigid bands, the band energy cost m²/(4·(Nt/2)) and the spin energy −|W|m²/2 add up to (m²/2)(1/Nt − |W|). -/
theorem rigid_band_polarisation_energy (m aw Nt : ℝ) (haw : 0 < aw) (hNt : 0 < Nt) :
    m ^ 2 / (4 * (Nt / 2)) - aw * m ^ 2 / 2 = m ^ 2 / 2 * (1 / Nt - aw) := by
  ring

/-- The Stoner parameter 2|W| times the density of states per spin, Nt/2, equals |W| times the total density of states Nt. -/
theorem stoner_product_per_spin_eq_total_form (aw Nt : ℝ) (haw : 0 < aw) (hNt : 0 < Nt) :
    2 * aw * (Nt / 2) = aw * Nt := by
  ring

end SpinEnergyInDensityFunctionalTight
